import Mathlib

/-!
# Gain coefficient and upper-level population in a laser amplifier

Light passes through an amplifier whose active ions are each in a lower or an upper manifold. Nt is the total density of active ions, and n2 is the density of those in the upper manifold, so Nt − n2 is the density in the lower one. se is the cross section per ion for stimulated emission from the upper manifold, and sa is the cross section per ion for absorption from the lower one. Both cross sections are taken as constants, and Nt does not change in time. The gain coefficient is se·n2 − sa·(Nt − n2). It is zero at transparency, where the upper density is sa·Nt/(se + sa).
-/

open Real

namespace GainCoefficientAndUpperLevelPopulation

/-- The derivative of the gain coefficient with respect to the upper density, at fixed total density, is the sum of the emission and absorption cross sections. -/
theorem deriv_gain_coefficient_wrt_upper_density (se sa Nt n2 : ℝ) (hse : 0 < se) (hsa : 0 < sa) (hNt : 0 < Nt) (hn2 : 0 < n2) :
    deriv (fun n2 ↦ se * n2 - sa * (Nt - n2)) n2 = se + sa := by
  have hder : HasDerivAt (fun n2 ↦ se * n2 - sa * (Nt - n2)) _ n2 :=
    ((hasDerivAt_id' _).const_mul se).fun_sub (((hasDerivAt_id' _).const_sub Nt).const_mul sa)
  rw [hder.deriv]
  ring

/-- The gain coefficient divided by the sum of the two cross sections equals the upper density minus its value at transparency. -/
theorem gain_coefficient_div_cross_section_sum_eq_density_above_transparency (se sa Nt n2 : ℝ) (hse : 0 < se) (hsa : 0 < sa) (hNt : 0 < Nt) (hn2 : 0 < n2) :
    (se * n2 - sa * (Nt - n2)) / (se + sa) = n2 - sa * Nt / (se + sa) := by
  field_simp
  ring

end GainCoefficientAndUpperLevelPopulation
